import Mathlib

/-!
# Gibbs-energy errors and oxide phase boundaries

Two condensed phases MOₓ and MO_y of fixed composition and unit activity are in equilibrium with ideal oxygen. Per mole of M, the reaction is MOₓ + (q/2) O₂ → MO_y, where q = y − x. Its standard Gibbs energy is g, and t is RT, the gas constant times the temperature. With p the oxygen pressure divided by the standard pressure, the boundary lies at log₁₀ p = 2g/(q·t·log 10), where log is the natural logarithm.

For q = 2, the boundary can also be given by the ratio r = p(H₂O)/p(H₂) of ideal gases, with ln r = (g − 2w)/(2t). Here w is the standard Gibbs energy of H₂ + ½ O₂ → H₂O, and d is the error in g, the value used minus the true value g. The hypotheses take g, w and d as positive.
-/

open Real

namespace GibbsEnergyErrorsAndOxidePhase

/-- The derivative of the boundary's log₁₀ p with respect to the standard reaction Gibbs energy g, at fixed temperature and composition difference, is 2/(q·t·log 10). -/
theorem deriv_log_boundary_pressure_wrt_gibbs_energy (g t q : ℝ) (hg : 0 < g) (ht : 0 < t) (hq : 0 < q) (hne : q * t * log 10 ≠ 0) :
    deriv (fun g ↦ 2 * g / (q * t * log 10)) g = 2 / (q * t * log 10) := by
  have hder : HasDerivAt (fun g ↦ 2 * g / (q * t * log 10)) _ g :=
    ((hasDerivAt_id' _).const_mul 2).div_const (q * t * log 10)
  rw [hder.deriv]
  ring

/-- For q = 2, an error d in the standard Gibbs energy of the oxidation, with w unchanged, shifts the boundary's log₁₀ r by d/(2·t·log 10). -/
theorem log_gas_ratio_shift_from_gibbs_energy_error (g w d t : ℝ) (hg : 0 < g) (hw : 0 < w) (hd : 0 < d) (ht : 0 < t) (hne : log 10 ≠ 0)
    (hne1 : 2 * t * log 10 ≠ 0) :
    ((g + d - 2 * w) / (2 * t) - (g - 2 * w) / (2 * t)) / log 10 = d / (2 * t * log 10) := by
  ring

end GibbsEnergyErrorsAndOxidePhase
